import Mathlib

/-!
# Silicon consumption and silicide growth in a metal film on silicon

A flat metal film M of thickness H0 lies on silicon and reacts completely to the silicide MSiₙ. Atoms are conserved, the area is fixed and the layers are free of pores. The volume of the metal per mole of M atoms is vM, and that of silicon per mole of Si atoms is vS.

The film may first become an intermediate silicide MSi_q, whose volume per mole of M atoms is v1. This layer then has the thickness H0·v1/vM.

For the growth in time, a single silicide layer between metal and silicon is considered. Its thickness at time t is Xt, starting from zero at t = 0. The growth law sets the rate of thickening to kap/(Xt + lam), with positive constants kap and lam.
-/

open Real

namespace SiliconConsumptionAndSilicideGrowthIn

/-- The silicon depths consumed in the two stages, from M to MSi_q and from MSi_q to MSiₙ, add up to the depth H0·n·vS/vM of the direct conversion to MSiₙ. -/
theorem silicon_depth_via_intermediate_eq_direct (H0 vM vS n q v1 : ℝ) (hH0 : 0 < H0) (hvM : 0 < vM) (hvS : 0 < vS) (hn : 0 < n)
    (hq : 0 < q) (hv1 : 0 < v1) :
    H0 * q * vS / vM + H0 * v1 / vM * (n - q) * vS / v1 = H0 * n * vS / vM := by
  field_simp
  ring

/-- The silicide thickness √(lam² + 2·kap·t) − lam has the time derivative kap/(Xt + lam) at every time t > 0, as the growth law demands. -/
theorem silicide_thickness_satisfies_growth_law (kap lam t Xt : ℝ) (hkap : 0 < kap) (hlam : 0 < lam) (ht : 0 < t) (hne : Xt + lam ≠ 0)
    (eXt : Xt = √(lam ^ 2 + 2 * kap * t) - lam) :
    deriv (fun t ↦ √(lam ^ 2 + 2 * kap * t) - lam) t = kap / (Xt + lam) := by
  subst eXt
  have hder : HasDerivAt (fun t ↦ √(lam ^ 2 + 2 * kap * t) - lam) _ t :=
    ((((hasDerivAt_id' _).const_mul (2 * kap)).const_add (lam ^ 2)).sqrt (by positivity)).sub_const lam
  rw [hder.deriv]
  ring

end SiliconConsumptionAndSilicideGrowthIn
